# The Hubbard dimer on the doubly occupied bonding and antibonding states

A formal statement about fermions in second quantisation can be made with explicit operators on a fixed Fock space, or with abstract operators that are assumed to obey canonical anticommutation relations (CAR). The choice here is the abstract one. The state space $V$ is any complex vector space. For each site $i\in\{0,1\}$ and spin $\sigma\in\{\uparrow,\downarrow\}$ there are two linear maps $c_{i\sigma}$ and $c^\dagger_{i\sigma}$ on $V$, and there is a vector $|0\rangle$. No inner product is given, so the dagger is only a label: $c^\dagger_{i\sigma}$ is not assumed to be the adjoint of $c_{i\sigma}$.

```lean
import Mathlib

namespace HubbardDimerBondingBlock

noncomputable section
```

Sites are the elements of `Fin 2`, and spin is a type with two values.

```lean
/-- The two spin projections. -/
inductive Spin
  | up
  | dn
  deriving DecidableEq

open Spin
```

With $\{X,Y\}=XY+YX$, the assumptions are

$$\{c_{i\sigma},c^\dagger_{j\tau}\}=\delta_{ij}\delta_{\sigma\tau},\qquad \{c^\dagger_{i\sigma},c^\dagger_{j\tau}\}=0,\qquad c_{i\sigma}|0\rangle=0 .$$

They are the fields `mixed`, `create` and `vacuum` of `DimerCAR`, in which `c`, `cd` and `vac` stand for $c$, $c^\dagger$ and $|0\rangle$. The relation $\{c,c\}=0$ of the full CAR is never used and is not assumed. In `Module.End ℂ V` the product is composition, the right factor acting first.

```lean
variable {V : Type*} [AddCommGroup V] [Module ℂ V]

/-- Annihilators `c i σ` and creators `cd i σ` for two sites and two spins with `{c, cd} = δ`
and `{cd, cd} = 0`, and a vector `vac` killed by every annihilator. -/
structure DimerCAR (c cd : Fin 2 → Spin → Module.End ℂ V) (vac : V) : Prop where
  mixed : ∀ i σ j τ, c i σ * cd j τ + cd j τ * c i σ = if i = j ∧ σ = τ then 1 else 0
  create : ∀ i σ j τ, cd i σ * cd j τ + cd j τ * cd i σ = 0
  vacuum : ∀ i σ, c i σ vac = 0
```

## Hamiltonian and states

For real $t$ and $U$,

$$H=-t\,(T_\uparrow+T_\downarrow)+U\sum_{i}n_{i\uparrow}n_{i\downarrow},$$

where the hopping operator is $T_\sigma=c^\dagger_{0\sigma}c_{1\sigma}+c^\dagger_{1\sigma}c_{0\sigma}$,

```lean
/-- Hopping operator between the two sites for spin `σ`. -/
def hopping (c cd : Fin 2 → Spin → Module.End ℂ V) (σ : Spin) : Module.End ℂ V :=
  cd 0 σ * c 1 σ + cd 1 σ * c 0 σ
```

and the occupation number is $n_{i\sigma}=c^\dagger_{i\sigma}c_{i\sigma}$.

```lean
/-- Occupation number of site `i` and spin `σ`. -/
def number (c cd : Fin 2 → Spin → Module.End ℂ V) (i : Fin 2) (σ : Spin) : Module.End ℂ V :=
  cd i σ * c i σ
```

The two sites are equivalent, the on-site energies are zero, and there is no chemical potential.

```lean
/-- Hubbard dimer Hamiltonian with hopping `-t` and on-site interaction `U`. -/
def hubbard (c cd : Fin 2 → Spin → Module.End ℂ V) (t U : ℝ) : Module.End ℂ V :=
  (-(t : ℂ)) • (hopping c cd up + hopping c cd dn)
    + (U : ℂ) • ∑ i, number c cd i up * number c cd i dn
```

The bonding orbital is created by $b^\dagger_\sigma=(c^\dagger_{0\sigma}+c^\dagger_{1\sigma})/\sqrt2$,

```lean
/-- Creator of the bonding orbital, `b⁺ = (c₀⁺ + c₁⁺)/√2`. -/
def bondCre (cd : Fin 2 → Spin → Module.End ℂ V) (σ : Spin) : Module.End ℂ V :=
  ((Real.sqrt 2 : ℝ) : ℂ)⁻¹ • (cd 0 σ + cd 1 σ)
```

and the antibonding orbital by $a^\dagger_\sigma=(c^\dagger_{0\sigma}-c^\dagger_{1\sigma})/\sqrt2$.

```lean
/-- Creator of the antibonding orbital, `a⁺ = (c₀⁺ - c₁⁺)/√2`. -/
def antiCre (cd : Fin 2 → Spin → Module.End ℂ V) (σ : Spin) : Module.End ℂ V :=
  ((Real.sqrt 2 : ℝ) : ℂ)⁻¹ • (cd 0 σ - cd 1 σ)
```

The two states of interest are $B=b^\dagger_\uparrow b^\dagger_\downarrow|0\rangle$

```lean
/-- Doubly occupied bonding orbital `B = b↑⁺ b↓⁺ vac`. -/
def stateB (cd : Fin 2 → Spin → Module.End ℂ V) (vac : V) : V :=
  bondCre cd up (bondCre cd dn vac)
```

and $A=a^\dagger_\uparrow a^\dagger_\downarrow|0\rangle$, with the up creator on the left in both, which fixes their signs.

```lean
/-- Doubly occupied antibonding orbital `A = a↑⁺ a↓⁺ vac`. -/
def stateA (cd : Fin 2 → Spin → Module.End ℂ V) (vac : V) : V :=
  antiCre cd up (antiCre cd dn vac)
```

The computation runs through the site states $P_{ij}=c^\dagger_{i\uparrow}c^\dagger_{j\downarrow}|0\rangle$, with the up particle on site $i$ and the down particle on site $j$.

```lean
/-- Pair state `P i j` with the up particle on site `i` and the down particle on site `j`. -/
def pair (cd : Fin 2 → Spin → Module.End ℂ V) (vac : V) (i j : Fin 2) : V :=
  cd i up (cd j dn vac)
```

The spectrum of the block involves $r=\sqrt{4t^2+U^2/4}$, half the distance between its two levels.

```lean
/-- The energy `√(4t² + U²/4)`. -/
def halfSplit (t U : ℝ) : ℝ := Real.sqrt (4 * t ^ 2 + U ^ 2 / 4)
```

## Action on the site states

Applying the mixed relation to a vector $v$ and moving one term across gives

$$c_{i\sigma}c^\dagger_{j\tau}v=\delta_{ij}\delta_{\sigma\tau}\,v-c^\dagger_{j\tau}c_{i\sigma}v .$$

`LinearMap.congr_fun` evaluates the operator identity on `v`, and `split_ifs` treats the two values of the delta.

```lean
variable {c cd : Fin 2 → Spin → Module.End ℂ V} {vac : V}

/-- Moving an annihilator through a creator gives the contraction minus the reordered term. -/
theorem ann_cre (h : DimerCAR c cd vac) (i : Fin 2) (σ : Spin) (j : Fin 2) (τ : Spin) (v : V) :
    c i σ (cd j τ v) = (if i = j ∧ σ = τ then v else 0) - cd j τ (c i σ v) := by
  have h1 := LinearMap.congr_fun (h.mixed i σ j τ) v
  simp only [LinearMap.add_apply, Module.End.mul_apply] at h1
  rw [eq_sub_iff_add_eq, h1]
  split_ifs <;> simp
```

Let $k,l$ be sites. For spin up, the rule gives $c_{l\uparrow}P_{ij}=\delta_{li}\,c^\dagger_{j\downarrow}|0\rangle-c^\dagger_{i\uparrow}c_{l\uparrow}c^\dagger_{j\downarrow}|0\rangle$. In the last term a second use of the rule has no contraction, since the spins differ, and leaves $c_{l\uparrow}$ acting on the vacuum, which gives zero. Hence $c^\dagger_{k\uparrow}c_{l\uparrow}P_{ij}=\delta_{li}P_{kj}$.

For spin down the annihilator first passes the up creator and picks up a sign: $c_{l\downarrow}P_{ij}=-c^\dagger_{i\uparrow}c_{l\downarrow}c^\dagger_{j\downarrow}|0\rangle=-\delta_{lj}\,c^\dagger_{i\uparrow}|0\rangle$. Then

$$c^\dagger_{k\downarrow}c_{l\downarrow}P_{ij}=-\delta_{lj}\,c^\dagger_{k\downarrow}c^\dagger_{i\uparrow}|0\rangle=\delta_{lj}P_{ik},$$

where the last step reorders the creators. That reordering is `anti`, the one place where `create` enters; the rest is repeated rewriting with `ann_cre h` and `h.vacuum`.

```lean
/-- The bilinear `c_kσ⁺ c_lσ` moves the spin-`σ` particle of a pair state from site `l` to
site `k`, and gives zero if that particle is not on site `l`. -/
theorem hop_pair (h : DimerCAR c cd vac) (k l i j : Fin 2) :
    cd k up (c l up (pair cd vac i j)) = (if l = i then pair cd vac k j else 0) ∧
    cd k dn (c l dn (pair cd vac i j)) = (if l = j then pair cd vac i k else 0) := by
  -- the sign from passing the up creator is undone on reordering the creators
  have anti : cd k dn (cd i up vac) = -cd i up (cd k dn vac) := by
    have h1 := LinearMap.congr_fun (h.create k dn i up) vac
    simp only [LinearMap.add_apply, Module.End.mul_apply, LinearMap.zero_apply] at h1
    exact eq_neg_of_add_eq_zero_left h1
  constructor
  · by_cases hl : l = i <;> simp [pair, ann_cre h, h.vacuum, hl]
  · by_cases hl : l = j <;> simp [pair, ann_cre h, h.vacuum, hl, anti]
```

Write $i+1$ modulo 2 for the other site, as addition on `Fin 2` does. The bilinear rule gives $T_\uparrow P_{ij}=P_{i+1,j}$ and $T_\downarrow P_{ij}=P_{i,j+1}$. With $k=l=m$ it gives $n_{m\uparrow}P_{ij}=\delta_{mi}P_{ij}$ and $n_{m\downarrow}P_{ij}=\delta_{mj}P_{ij}$, and $\sum_m\delta_{mi}\delta_{mj}=\delta_{ij}$. Therefore

$$HP_{ij}=-t\,(P_{i+1,j}+P_{i,j+1})+U\delta_{ij}P_{ij}.$$

The proof checks the four pairs $(i,j)$ one at a time, with `hu` and `hd` as the two bilinear rules.

```lean
/-- On a pair state the Hamiltonian hops either particle to the other site with amplitude `-t`
and adds `U` times the state if both particles share a site. -/
theorem hubbard_pair (h : DimerCAR c cd vac) (t U : ℝ) (i j : Fin 2) :
    hubbard c cd t U (pair cd vac i j) =
      (-(t : ℂ)) • (pair cd vac (i + 1) j + pair cd vac i (j + 1))
        + (if i = j then (U : ℂ) else 0) • pair cd vac i j := by
  have hu := fun k l i j => (hop_pair h k l i j).1
  have hd := fun k l i j => (hop_pair h k l i j).2
  have e1 : (1 : Fin 2) + 1 = 0 := rfl
  have two : ∀ k : Fin 2, k = 0 ∨ k = 1 := by decide
  rcases two i with rfl | rfl <;> rcases two j with rfl | rfl <;>
    simp [hubbard, hopping, number, Fin.sum_univ_two, hu, hd, e1]
```

## The two-by-two block

Multiplying out the creators, with $(1/\sqrt2)^2=1/2$ (this is `hs`), gives

$$B=\tfrac12(P_{00}+P_{01}+P_{10}+P_{11}),\qquad A=\tfrac12(P_{00}-P_{01}-P_{10}+P_{11}).$$

Only linearity is used, so the theorem carries no `DimerCAR` hypothesis. The tactic `module` compares the coefficients of the four vectors.

```lean
/-- Expansion of `B` and `A` in the four pair states. -/
theorem states_in_pairs (cd : Fin 2 → Spin → Module.End ℂ V) (vac : V) :
    stateB cd vac = (1 / 2 : ℂ) •
      (pair cd vac 0 0 + pair cd vac 0 1 + pair cd vac 1 0 + pair cd vac 1 1) ∧
    stateA cd vac = (1 / 2 : ℂ) •
      (pair cd vac 0 0 - pair cd vac 0 1 - pair cd vac 1 0 + pair cd vac 1 1) := by
  have hs : (1 / 2 : ℂ) = ((Real.sqrt 2 : ℝ) : ℂ)⁻¹ * ((Real.sqrt 2 : ℝ) : ℂ)⁻¹ := by
    rw [← mul_inv, ← Complex.ofReal_mul, Real.mul_self_sqrt (by norm_num)]
    norm_num
  rw [hs]
  simp only [stateB, stateA, bondCre, antiCre, pair, LinearMap.smul_apply, LinearMap.add_apply,
    LinearMap.sub_apply, map_smul, map_add, map_sub]
  constructor <;> module
```

Put $S=P_{00}+P_{11}$ and $D=P_{01}+P_{10}$, so that $B=(S+D)/2$, $A=(S-D)/2$ and $S=B+A$. The total hopping $T=T_\uparrow+T_\downarrow$ sends each of $P_{00},P_{11}$ to $D$ and each of $P_{01},P_{10}$ to $S$, so $TS=2D$ and $TD=2S$. It follows that $TB=2B$ and $TA=-2A$. The interaction keeps $S$ and removes $D$, so it sends both $B$ and $A$ to $US/2=\tfrac U2(B+A)$. Adding the two parts,

$$HB=\left(\tfrac U2-2t\right)B+\tfrac U2A,\qquad HA=\tfrac U2B+\left(\tfrac U2+2t\right)A .$$

This is the main theorem. It holds for every $V$, `c`, `cd`, `vac` satisfying `DimerCAR` and for all real $t$ and $U$ of either sign. The names bonding and antibonding fit $t>0$: one electron has energy $-t$ in the orbital $b$ and $+t$ in the orbital $a$, so for $t<0$ the orbital called bonding is the upper one. The proof substitutes the expansions, applies `hubbard_pair` to each term, and closes both identities with `module`, which does the collection of terms carried out above through $S$ and $D$.

```lean
/-- The dimer Hamiltonian sends `B` to `(U/2 - 2t) B + (U/2) A` and `A` to
`(U/2) B + (U/2 + 2t) A`. -/
theorem hubbard_bonding_block (h : DimerCAR c cd vac) (t U : ℝ) :
    hubbard c cd t U (stateB cd vac) =
      (U / 2 - 2 * t : ℂ) • stateB cd vac + (U / 2 : ℂ) • stateA cd vac ∧
    hubbard c cd t U (stateA cd vac) =
      (U / 2 : ℂ) • stateB cd vac + (U / 2 + 2 * t : ℂ) • stateA cd vac := by
  obtain ⟨hB, hA⟩ := states_in_pairs cd vac
  have e0 : (0 : Fin 2) + 1 = 1 := rfl
  have e1 : (1 : Fin 2) + 1 = 0 := rfl
  have n01 : ((0 : Fin 2) = 1) = False := by simp
  have n10 : ((1 : Fin 2) = 0) = False := by simp
  rw [hB, hA]
  simp only [map_smul, map_add, map_sub, hubbard_pair h, e0, e1, n01, n10, if_true, if_false]
  constructor <;> module
```

If $|0\rangle=0$ both identities read $0=0$. For $|0\rangle\neq0$ the states $B$ and $A$ are linearly independent, so their span is a two-dimensional subspace that $H$ maps into itself. In the absence of an inner product, amplitudes are extracted by annihilators: from $c_{k\uparrow}P_{ij}=\delta_{ki}c^\dagger_{j\downarrow}|0\rangle$ one gets $c_{l\downarrow}c_{k\uparrow}P_{ij}=\delta_{ki}\delta_{lj}|0\rangle$, which is `hp`. Suppose $xB+yA=0$ with complex $x,y$. Applying $c_{0\downarrow}c_{0\uparrow}$ gives $\tfrac12(x+y)|0\rangle=0$, and applying $c_{1\downarrow}c_{0\uparrow}$ gives $\tfrac12(x-y)|0\rangle=0$. These are `s1` and `s2` after doubling, and they force $x=y=0$.

```lean
/-- For a nonzero vacuum the states `B` and `A` are linearly independent. -/
theorem states_independent (h : DimerCAR c cd vac) (hv : vac ≠ 0) :
    LinearIndependent ℂ ![stateB cd vac, stateA cd vac] := by
  obtain ⟨hB, hA⟩ := states_in_pairs cd vac
  -- two annihilators project out the amplitude of one pair state
  have hp : ∀ k l i j, c l dn (c k up (pair cd vac i j)) =
      if k = i ∧ l = j then vac else 0 := by
    intro k l i j
    by_cases hk : k = i <;> by_cases hl : l = j <;> simp [pair, ann_cre h, h.vacuum, hk, hl]
  have b0 : c 0 dn (c 0 up (stateB cd vac)) = (1 / 2 : ℂ) • vac := by rw [hB]; simp [hp]
  have a0 : c 0 dn (c 0 up (stateA cd vac)) = (1 / 2 : ℂ) • vac := by rw [hA]; simp [hp]
  have b1 : c 1 dn (c 0 up (stateB cd vac)) = (1 / 2 : ℂ) • vac := by rw [hB]; simp [hp]
  have a1 : c 1 dn (c 0 up (stateA cd vac)) = -((1 / 2 : ℂ) • vac) := by rw [hA]; simp [hp]
  rw [LinearIndependent.pair_iff]
  intro x y hxy
  have h1 := congrArg (fun v => c 0 dn (c 0 up v)) hxy
  have h2 := congrArg (fun v => c 1 dn (c 0 up v)) hxy
  simp only [map_add, map_smul, map_zero, b0, a0, b1, a1] at h1 h2
  have s1 : (x + y) • vac = 0 := by linear_combination (norm := module) (2 : ℂ) • h1
  have s2 : (x - y) • vac = 0 := by linear_combination (norm := module) (2 : ℂ) • h2
  have e1 := (smul_eq_zero.mp s1).resolve_right hv
  have e2 := (smul_eq_zero.mp s2).resolve_right hv
  constructor
  · linear_combination (1 / 2) * e1 + (1 / 2) * e2
  · linear_combination (1 / 2) * e1 - (1 / 2) * e2
```

## Eigenvectors

Take $\psi_-=(2t+r)B-\tfrac U2A$ and $\psi_+=\tfrac U2B+(2t+r)A$, called `lo` and `hi`, and $E_\mp=\tfrac U2\mp r$. In $H\psi_--E_-\psi_-$ the coefficient of $A$ is $\tfrac U2(2t+r)-\tfrac U2(\tfrac U2+2t)+\tfrac U2(\tfrac U2-r)=0$ identically. The coefficient of $B$ is

$$(2t+r)\left(\tfrac U2-2t\right)-\tfrac{U^2}4-\left(\tfrac U2-r\right)(2t+r)=r^2-4t^2-\tfrac{U^2}4=0 .$$

In $H\psi_+-E_+\psi_+$ the coefficient of $B$ is $\tfrac U2(\tfrac U2-2t)+\tfrac U2(2t+r)-\tfrac U2(\tfrac U2+r)=0$, and that of $A$ is $\tfrac{U^2}4+(2t+r)(2t-r)=4t^2+\tfrac{U^2}4-r^2=0$. The two `linear_combination` steps say exactly this: each difference is the equation `hr'` for $r^2$ times $B$, or its reverse times $A$.

The hypothesis $t>0$ serves only to show $2t+r\neq0$ (`hne`), which with independence makes both vectors nonzero. For $t\le0$ and $U=0$ one has $r=-2t$, and both formulas give the zero vector.

```lean
/-- For `t > 0`, a nonzero vacuum and `r = √(4t² + U²/4)`, the vectors `(2t + r) B - (U/2) A`
and `(U/2) B + (2t + r) A` are nonzero eigenvectors with energies `U/2 - r` and `U/2 + r`. -/
theorem block_eigenvectors (h : DimerCAR c cd vac) (hv : vac ≠ 0) (t U : ℝ) (ht : 0 < t) :
    let lo := (2 * t + halfSplit t U : ℂ) • stateB cd vac + (-(U / 2) : ℂ) • stateA cd vac
    let hi := (U / 2 : ℂ) • stateB cd vac + (2 * t + halfSplit t U : ℂ) • stateA cd vac
    (lo ≠ 0 ∧ hubbard c cd t U lo = (U / 2 - halfSplit t U : ℂ) • lo) ∧
    (hi ≠ 0 ∧ hubbard c cd t U hi = (U / 2 + halfSplit t U : ℂ) • hi) := by
  obtain ⟨hB, hA⟩ := hubbard_bonding_block h t U
  have hind := LinearIndependent.pair_iff.mp (states_independent h hv)
  have hr : halfSplit t U ^ 2 = 4 * t ^ 2 + U ^ 2 / 4 := Real.sq_sqrt (by positivity)
  have hr' : (halfSplit t U : ℂ) ^ 2 = 4 * (t : ℂ) ^ 2 + (U : ℂ) ^ 2 / 4 := by exact_mod_cast hr
  have hne : (2 * t + halfSplit t U : ℂ) ≠ 0 := by
    intro h0
    have h1 : 2 * t + halfSplit t U = 0 := by exact_mod_cast h0
    have h2 : 0 ≤ halfSplit t U := Real.sqrt_nonneg _
    linarith
  dsimp only
  refine ⟨⟨fun h0 => hne (hind _ _ h0).1, ?_⟩, fun h0 => hne (hind _ _ h0).2, ?_⟩
  · rw [map_add, map_smul, map_smul, hB, hA]
    linear_combination (norm := module) hr' • stateB cd vac
  · rw [map_add, map_smul, map_smul, hB, hA]
    linear_combination (norm := module) hr'.symm • stateA cd vac
```

The vectors are unnormalised. In the usual Fock space inner product $B$ and $A$ are orthonormal, both vectors have squared norm $(2t+r)^2+U^2/4=2r(r+2t)$, and the normalised $\psi_-$ has weight $(r+2t)/2r$ on $B$ and $(r-2t)/2r$ on $A$; these norms, and the weights read from them below, rest on an inner product that the theorems do not have and are unchecked by Lean. The theorem does not compare $E_-$ with the energies of the four other two-particle states, so it does not identify a ground state.

## The resolvent equation for $B$

Let $z$ be complex and $\chi=(z-\tfrac U2-2t)B+\tfrac U2A$. In $(z-H)\chi$ the coefficient of $A$ is $-\tfrac U2(z-\tfrac U2-2t)+\tfrac U2(z-\tfrac U2-2t)=0$. The coefficient of $B$ is

$$\left(z-\tfrac U2-2t\right)\left(z-\tfrac U2+2t\right)-\tfrac{U^2}4=z(z-U)-4t^2 .$$

This is `key`. When the right side is nonzero, which is `hz`, division by it gives a vector $\psi$ with $(z-H)\psi=B$.

```lean
/-- For `z (z - U) ≠ 4t²` the vector `((z - U/2 - 2t) B + (U/2) A) / (z (z - U) - 4t²)` solves
`(z - H) ψ = B`. -/
theorem resolvent_on_B (h : DimerCAR c cd vac) (t U : ℝ) (z : ℂ)
    (hz : z * (z - U) - 4 * (t : ℂ) ^ 2 ≠ 0) :
    (z • (1 : Module.End ℂ V) - hubbard c cd t U) ((z * (z - U) - 4 * (t : ℂ) ^ 2)⁻¹ •
      ((z - U / 2 - 2 * t) • stateB cd vac + (U / 2 : ℂ) • stateA cd vac)) = stateB cd vac := by
  obtain ⟨hB, hA⟩ := hubbard_bonding_block h t U
  have key : (z • (1 : Module.End ℂ V) - hubbard c cd t U)
      ((z - U / 2 - 2 * t) • stateB cd vac + (U / 2 : ℂ) • stateA cd vac) =
      (z * (z - U) - 4 * (t : ℂ) ^ 2) • stateB cd vac := by
    simp only [LinearMap.sub_apply, LinearMap.smul_apply, Module.End.one_apply, map_add,
      map_smul, hB, hA]
    module
  rw [map_smul, key, smul_smul, inv_mul_cancel₀ hz, one_smul]
```

The theorem exhibits one solution. It says nothing about uniqueness or about an inverse of $z-H$ on all of $V$, and such an inverse can fail to exist under `hz`: at $z=0$ with $t\neq0$ a nonzero vacuum lies in the kernel. The denominator factors as $(z-E_-)(z-E_+)$, and for $r>0$ the coefficient of $B$ in $\psi$ splits as

$$\frac{z-U/2-2t}{z(z-U)-4t^2}=\frac{(r+2t)/2r}{z-E_-}+\frac{(r-2t)/2r}{z-E_+},$$

a sum of poles at the eigenvalues with the squared overlaps as residues. Within the two-site, one-orbital-per-site model with on-site interaction only, the block describes the mixing of the configurations $b^2$ and $a^2$ of two electrons. The one-particle Green's function of a two-electron eigenstate, which also needs the one- and three-particle sectors, is not constructed.

## A numerical instance

Take $t=1$ and $U=3$. Then $HB=-\tfrac12B+\tfrac32A$, $HA=\tfrac32B+\tfrac72A$, and $r=\sqrt{4+9/4}=\tfrac52$, so $E_-=-1$ and $E_+=4$. The vectors are $\psi_-=\tfrac32(3B-A)$ and $\psi_+=\tfrac32(B+3A)$, normalised to $(3B-A)/\sqrt{10}$ and $(B+3A)/\sqrt{10}$. Directly,

$$H(3B-A)=\left(-\tfrac32-\tfrac32\right)B+\left(\tfrac92-\tfrac72\right)A=-(3B-A),$$

$$H(B+3A)=\left(-\tfrac12+\tfrac92\right)B+\left(\tfrac32+\tfrac{21}2\right)A=4(B+3A).$$

The coefficient of $B$ in $\psi$ is $\dfrac{z-7/2}{(z+1)(z-4)}=\dfrac{9/10}{z+1}+\dfrac{1/10}{z-4}$. At $z=0$ the solution is $\psi=\tfrac78B-\tfrac38A$, and indeed $H\psi=(-\tfrac7{16}-\tfrac9{16})B+(\tfrac{21}{16}-\tfrac{21}{16})A=-B$.

## A concrete Fock space

The theorems that assume `DimerCAR` with `vac ≠ 0` apply to an actual model. The one-particle space is $\mathbb C^4$, written as functions on pairs $(i,\sigma)$, and Fock space is its exterior algebra.

```lean
/-- Fock space: the exterior algebra of the four-dimensional one-particle space. -/
abbrev Fock := ExteriorAlgebra ℂ (Fin 2 × Spin → ℂ)
```

With $e_{i\sigma}$ the basis vector of mode $(i,\sigma)$, creation is $v\mapsto e_{i\sigma}\wedge v$.

```lean
/-- Creation on Fock space: wedge product with a basis orbital. -/
def fockCre (i : Fin 2) (σ : Spin) : Module.End ℂ Fock :=
  LinearMap.mulLeft ℂ (ExteriorAlgebra.ι ℂ (Pi.single (i, σ) 1 : Fin 2 × Spin → ℂ))
```

Annihilation is the contraction $\iota_\phi$ with the coordinate functional $\phi=\phi_{i\sigma}$, for which $\phi_{i\sigma}(e_{j\tau})=\delta_{ij}\delta_{\sigma\tau}$. Mathlib defines it on Clifford algebras, and the exterior algebra is the case of the zero quadratic form.

```lean
/-- Annihilation on Fock space: contraction with a coordinate functional. -/
def fockAnn (i : Fin 2) (σ : Spin) : Module.End ℂ Fock :=
  CliffordAlgebra.contractLeft (Q := (0 : QuadraticForm ℂ (Fin 2 × Spin → ℂ)))
    (LinearMap.proj (i, σ) : (Fin 2 × Spin → ℂ) →ₗ[ℂ] ℂ)
```

For one-particle vectors $e,e'$, contraction obeys $\iota_\phi(e\wedge v)=\phi(e)\,v-e\wedge\iota_\phi v$, which is `CliffordAlgebra.contractLeft_ι_mul` and gives the mixed relation. The identity $e\wedge e'+e'\wedge e=0$, `ExteriorAlgebra.ι_add_mul_swap`, gives the relation between creators. The vacuum is the unit $1$, which is nonzero and is killed by every contraction.

```lean
/-- Contraction and wedge product on the exterior algebra obey the relations, with the nonzero
vacuum `1`. -/
theorem dimerCAR_witness : DimerCAR fockAnn fockCre 1 ∧ (1 : Fock) ≠ 0 := by
  refine ⟨⟨fun i σ j τ => LinearMap.ext fun v => ?_, fun i σ j τ => LinearMap.ext fun v => ?_,
    fun i σ => ?_⟩, one_ne_zero⟩
  · simp only [fockAnn, fockCre, ExteriorAlgebra.ι, LinearMap.add_apply, Module.End.mul_apply,
      LinearMap.mulLeft_apply, CliffordAlgebra.contractLeft_ι_mul, sub_add_cancel]
    by_cases hh : i = j ∧ σ = τ
    · obtain ⟨rfl, rfl⟩ := hh
      simp
    · rw [if_neg hh]
      simp [hh]
  · simp only [fockCre, LinearMap.add_apply, Module.End.mul_apply, LinearMap.mulLeft_apply,
      LinearMap.zero_apply]
    rw [← mul_assoc, ← mul_assoc, ← add_mul, ExteriorAlgebra.ι_add_mul_swap, zero_mul]
  · simp [fockAnn, CliffordAlgebra.contractLeft_one]

end

end HubbardDimerBondingBlock
```

```lean
#print axioms HubbardDimerBondingBlock.hubbard_bonding_block
#print axioms HubbardDimerBondingBlock.block_eigenvectors
#print axioms HubbardDimerBondingBlock.resolvent_on_B
```

```
'HubbardDimerBondingBlock.hubbard_bonding_block' depends on axioms: [propext, Classical.choice, Quot.sound]
'HubbardDimerBondingBlock.block_eigenvectors' depends on axioms: [propext, Classical.choice, Quot.sound]
'HubbardDimerBondingBlock.resolvent_on_B' depends on axioms: [propext, Classical.choice, Quot.sound]
```
